import Mathlib

/-!
# Dislocation in a triangular crystal: Burgers vector length and traction-free edges of an annulus

A dislocation in a flat triangular crystal with lattice constant a has Burgers vector mi·a₁ + ni·a₂, where the primitive vectors a₁, a₂ meet at the angle π/3. The lattice coordinates mi, ni are integers, taken as positive reals in the theorems.

The dislocation is centred in an annulus with inner radius rc and outer radius Ro, and its Burgers vector, of length bb, points along x. Elasticity is linear and isotropic, with area modulus Ks, shear modulus ms and Young's modulus Ys = 4·Ks·ms/(Ks + ms). The stress prefactor is Ds = Ys·bb/(4π). In polar coordinates r, θ the stresses are taken as σ_rθ = g(r)·cos θ and σ_rr = −g(r)·sin θ, with

g(r) = Ds·[1/r − (r + rc²·Ro²/r³)/(Ro² + rc²)].

An edge is traction-free where g vanishes.
-/

open Real

namespace DislocationInATriangularCrystalBurgers

/-- In units of a, the Burgers vector with Cartesian components (mi + ni/2, √3·ni/2) has squared length mi² + mi·ni + ni². -/
theorem burgers_vector_squared_length (mi ni : ℝ) (hmi : 0 < mi) (hni : 0 < ni) :
    (mi + ni / 2) ^ 2 + (√3 * ni / 2) ^ 2 = mi ^ 2 + mi * ni + ni ^ 2 := by
  field_simp
  rw [Real.sq_sqrt (by positivity)]
  ring

/-- The stress amplitude g vanishes at the inner edge of the annulus, stated as g(rc) + Ds = Ds. -/
theorem stress_amplitude_vanishes_at_inner_edge (bb Ks ms rc Ro Ys Ds : ℝ) (hbb : 0 < bb) (hKs : 0 < Ks) (hms : 0 < ms) (hrc : 0 < rc)
    (hRo : 0 < Ro) (eYs : Ys = 4 * Ks * ms / (Ks + ms)) (eDs : Ds = Ys * bb / (4 * π)) :
    4 * Ks * ms / (Ks + ms) * bb / (4 * π) * (1 / rc - (rc + rc ^ 2 * Ro ^ 2 / rc ^ 3) / (Ro ^ 2 + rc ^ 2)) + Ds = Ds := by
  subst eDs eYs
  field_simp
  ring

/-- The stress amplitude g vanishes at the outer edge of the annulus, stated as g(Ro) + Ds = Ds. -/
theorem stress_amplitude_vanishes_at_outer_edge (bb Ks ms rc Ro Ys Ds : ℝ) (hbb : 0 < bb) (hKs : 0 < Ks) (hms : 0 < ms) (hrc : 0 < rc)
    (hRo : 0 < Ro) (eYs : Ys = 4 * Ks * ms / (Ks + ms)) (eDs : Ds = Ys * bb / (4 * π)) :
    4 * Ks * ms / (Ks + ms) * bb / (4 * π) * (1 / Ro - (Ro + rc ^ 2 * Ro ^ 2 / Ro ^ 3) / (Ro ^ 2 + rc ^ 2)) + Ds = Ds := by
  subst eDs eYs
  field_simp
  ring

/-- The squared length of the Burgers vector in units of a², mi² + mi·ni + ni², equals (mi − ni)² + 3·mi·ni. -/
theorem burgers_squared_length_eq_squared_difference_add_triple_product (mi ni : ℝ) (hmi : 0 < mi) (hni : 0 < ni) :
    mi ^ 2 + mi * ni + ni ^ 2 = (mi - ni) ^ 2 + 3 * mi * ni := by
  ring

end DislocationInATriangularCrystalBurgers
